import Mathlib

/-!
# Collective pinning of a vortex lattice: critical current in film and bulk

Weak random pins hold a vortex lattice, an elastic continuum with shear modulus cs and tilt modulus ct, in a superconductor of thickness dd in a perpendicular field Bs. The pins have range rr, number density ns, Gaussian well depth Us and pinning strength Ws (density times mean-square force). A correlated volume has length Ls along the field. Minimized over this volume's lateral size, the energy density is ct·rr²/(2Ls²) − Ws/(2cs·Ls), with conventional numerical coefficients. Balancing Lorentz and pinning forces gives the critical current density Jc through Jc·Bs = Ws/(cs·rr·ℓ). Here ℓ is Lc = 2ct·cs·rr²/Ws in the bulk (dd > Lc) and dd in a film (dd < Lc). The model takes Ws = π·ns·Us²·Bs/Ps and the London moduli cs = Ps·Bs/(16π·ms·ls²) and ct = Bs²/ms, with flux quantum Ps, vacuum permeability ms and penetration depth ls. All quantities are positive.
-/

open Real

namespace CollectivePinningOfAVortexLattice

/-- The derivative of the energy density with respect to the length Ls along the field is Ws·(Ls − Lc)/(2cs·Ls³), where Lc = 2ct·cs·rr²/Ws. -/
theorem energy_density_deriv_wrt_length (Ls cs ct rr Ws : ℝ) (hLs : 0 < Ls) (hcs : 0 < cs) (hct : 0 < ct) (hrr : 0 < rr)
    (hWs : 0 < Ws) :
    deriv (fun Ls ↦ ct * rr ^ 2 / (2 * Ls ^ 2) - Ws / (2 * cs * Ls)) Ls = Ws * (Ls - 2 * ct * cs * rr ^ 2 / Ws) / (2 * cs * Ls ^ 3) := by
  have hder : HasDerivAt (fun Ls ↦ ct * rr ^ 2 / (2 * Ls ^ 2) - Ws / (2 * cs * Ls)) _ Ls :=
    ((hasDerivAt_const _ (ct * rr ^ 2)).fun_div (((hasDerivAt_id' _).fun_pow 2).const_mul 2) (by positivity)).fun_sub ((hasDerivAt_const _ Ws).fun_div ((hasDerivAt_id' _).const_mul (2 * cs)) (by positivity))
  rw [hder.deriv]
  field_simp
  ring

/-- With the bulk lateral size Rc = √2·√ct·(√cs)³·rr²/Ws and the length Lc, the correlated volume Rc²·Lc equals 4ct²·cs⁴·rr⁶/Ws³. -/
theorem bulk_correlated_volume (cs ct rr Ws : ℝ) (hcs : 0 < cs) (hct : 0 < ct) (hrr : 0 < rr) (hWs : 0 < Ws) :
    (√2 * √ct * (√cs) ^ 3 * rr ^ 2 / Ws) ^ 2 * (2 * ct * cs * rr ^ 2 / Ws) = 4 * ct ^ 2 * cs ^ 4 * rr ^ 6 / Ws ^ 3 := by
  grind

/-- At the bulk length ℓ = Lc, the pinning force density Jc·Bs = Ws/(cs·rr·ℓ) equals Ws²/(2ct·cs²·rr³). -/
theorem bulk_pinning_force_density (cs ct rr Ws : ℝ) (hcs : 0 < cs) (hct : 0 < ct) (hrr : 0 < rr) (hWs : 0 < Ws) :
    Ws / (cs * rr * (2 * ct * cs * rr ^ 2 / Ws)) = Ws ^ 2 / (2 * ct * cs ^ 2 * rr ^ 3) := by
  field_simp

/-- Substituting the pinning strength of Gaussian wells and the London shear modulus into the film critical current density Ws/(cs·rr·dd·Bs) gives 16π²·ms·ns·Us²·ls²/(Ps²·rr·dd·Bs). -/
theorem film_critical_current_density_with_london_shear_modulus (rr dd Us ns Bs Ps ms ls : ℝ) (hrr : 0 < rr) (hdd : 0 < dd) (hUs : 0 < Us) (hns : 0 < ns)
    (hBs : 0 < Bs) (hPs : 0 < Ps) (hms : 0 < ms) (hls : 0 < ls) :
    π * ns * Us ^ 2 * Bs / Ps / (Ps * Bs / (16 * π * ms * ls ^ 2) * rr * dd * Bs) = 16 * π ^ 2 * ms * ns * Us ^ 2 * ls ^ 2 / (Ps ^ 2 * rr * dd * Bs) := by
  field_simp

/-- Substituting the pinning strength of Gaussian wells and the London shear and tilt moduli into the bulk critical current density Ws²/(2ct·cs²·rr³·Bs) gives 128π⁴·ms³·ns²·Us⁴·ls⁴/(Ps⁴·rr³·Bs³). -/
theorem bulk_critical_current_density_with_london_moduli (rr Us ns Bs Ps ms ls : ℝ) (hrr : 0 < rr) (hUs : 0 < Us) (hns : 0 < ns) (hBs : 0 < Bs)
    (hPs : 0 < Ps) (hms : 0 < ms) (hls : 0 < ls) :
    (π * ns * Us ^ 2 * Bs / Ps) ^ 2 / (2 * (Bs ^ 2 / ms) * (Ps * Bs / (16 * π * ms * ls ^ 2)) ^ 2 * rr ^ 3 * Bs) = 128 * π ^ 4 * ms ^ 3 * ns ^ 2 * Us ^ 4 * ls ^ 4 / (Ps ^ 4 * rr ^ 3 * Bs ^ 3) := by
  field_simp
  ring

end CollectivePinningOfAVortexLattice
